import Mathlib

/-!
# Gaussian wave packet in a harmonic well: width dynamics with and without the global phase

A harmonic bond stretch (displacement x, reduced mass m, angular frequency w, potential minimum V0; hb is ħ) is described by the normalised Gaussian ψ ∝ exp(−x²/(4s²) + i·b·x²/hb), with root-mean-square width s and chirp b. En is its mean energy, cr is the real part of c in Hψ = [En + c(x²−s²)]ψ, and Ab = i⟨ψ|∂ψ/∂b⟩ = −s²/hb is the Berry connection for b; that for s vanishes.

McLachlan's variational principle supplies the rates. With a global phase factor exp(iθ) included, they are sd = ds/dt = 2bs/m, bd = db/dt = −cr and thd = dθ/dt. Wrongly omitting the phase leaves sd unchanged but gives a different db/dt, called bw; acc is the resulting d²s/dt². The expressions for these quantities are taken as premises, and s, m, w, hb are positive.
-/

open Real

namespace GaussianWavePacketInAHarmonic

/-- With the phase omitted, differentiating ds/dt = 2bs/m by the chain rule along the rates sd and bw gives d²s/dt² = −w²s + hb²/(12m²s³) − 2·V0/(3ms), which depends on the energy offset V0. -/
theorem width_acceleration_without_phase (b V0 s m w hb acc bw sd : ℝ) (hs : 0 < s) (hm : 0 < m) (hw : 0 < w) (hhb : 0 < hb)
    (eacc : acc = (-w ^ 2) * s + hb ^ 2 / (12 * m ^ 2 * s ^ 3) - 2 * V0 / (3 * m * s))
    (ebw : bw = (-m) * w ^ 2 / 2 + hb ^ 2 / (24 * m * s ^ 4) - 2 * b ^ 2 / m - V0 / (3 * s ^ 2))
    (esd : sd = 2 * b * s / m) :
    deriv (fun s ↦ 2 * b * s / m) s * sd + deriv (fun b ↦ 2 * b * s / m) b * bw = acc := by
  subst esd ebw eacc
  have hder1 : HasDerivAt (fun s ↦ 2 * b * s / m) _ s :=
    ((hasDerivAt_id' _).const_mul (2 * b)).div_const m
  have hder2 : HasDerivAt (fun b ↦ 2 * b * s / m) _ b :=
    (((hasDerivAt_id' _).const_mul 2).mul_const s).div_const m
  rw [hder1.deriv, hder2.deriv]
  field_simp
  ring

/-- The chirp rate bw obtained without the phase satisfies (2s⁴/hb²)·bw = −2s⁴·cr/hb² − Ab·(hb·Ab·bw − En)/hb. This is the equation db/dt = −cr, multiplied by 2s⁴/hb², with an extra term containing the Berry connection. -/
theorem chirp_rate_without_phase_has_berry_connection_term (b V0 s m w hb Ab En bw cr : ℝ) (hs : 0 < s) (hm : 0 < m) (hw : 0 < w) (hhb : 0 < hb)
    (eAb : Ab = (-s ^ 2) / hb)
    (eEn : En = V0 + hb ^ 2 / (8 * m * s ^ 2) + 2 * b ^ 2 * s ^ 2 / m + m * w ^ 2 * s ^ 2 / 2)
    (ebw : bw = (-m) * w ^ 2 / 2 + hb ^ 2 / (24 * m * s ^ 4) - 2 * b ^ 2 / m - V0 / (3 * s ^ 2))
    (ecr : cr = m * w ^ 2 / 2 - hb ^ 2 / (8 * m * s ^ 4) + 2 * b ^ 2 / m) :
    2 * s ^ 4 / hb ^ 2 * bw = (-2) * s ^ 4 * cr / hb ^ 2 - Ab * (hb * Ab * bw - En) / hb := by
  subst ecr ebw eEn eAb
  field_simp
  ring

/-- The width rate ds/dt = 2bs/m satisfies the Lagrangian equation 2s·ds/dt = ∂E/∂b, where E is the mean energy of the Gaussian. -/
theorem width_rate_satisfies_lagrangian_equation (b V0 s m w hb sd : ℝ) (hs : 0 < s) (hm : 0 < m) (hw : 0 < w) (hhb : 0 < hb)
    (esd : sd = 2 * b * s / m) :
    2 * s * sd = deriv (fun b ↦ V0 + hb ^ 2 / (8 * m * s ^ 2) + 2 * b ^ 2 * s ^ 2 / m + m * w ^ 2 * s ^ 2 / 2) b := by
  subst esd
  have hder : HasDerivAt (fun b ↦ V0 + hb ^ 2 / (8 * m * s ^ 2) + 2 * b ^ 2 * s ^ 2 / m + m * w ^ 2 * s ^ 2 / 2) _ b :=
    ((((((hasDerivAt_id' _).fun_pow 2).const_mul 2).mul_const (s ^ 2)).div_const m).const_add (V0 + hb ^ 2 / (8 * m * s ^ 2))).add_const (m * w ^ 2 * s ^ 2 / 2)
  rw [hder.deriv]
  ring

/-- With the phase included, differentiating ds/dt = 2bs/m by the chain rule along the rates sd and bd = −cr gives d²s/dt² = −w²s + hb²/(4m²s³). -/
theorem width_acceleration_with_phase (b s m w hb cr bd sd : ℝ) (hs : 0 < s) (hm : 0 < m) (hw : 0 < w) (hhb : 0 < hb)
    (ecr : cr = m * w ^ 2 / 2 - hb ^ 2 / (8 * m * s ^ 4) + 2 * b ^ 2 / m) (ebd : bd = -cr)
    (esd : sd = 2 * b * s / m) :
    deriv (fun s ↦ 2 * b * s / m) s * sd + deriv (fun b ↦ 2 * b * s / m) b * bd = (-w ^ 2) * s + hb ^ 2 / (4 * m ^ 2 * s ^ 3) := by
  subst esd ebd ecr
  have hder1 : HasDerivAt (fun s ↦ 2 * b * s / m) _ s :=
    ((hasDerivAt_id' _).const_mul (2 * b)).div_const m
  have hder2 : HasDerivAt (fun b ↦ 2 * b * s / m) _ b :=
    (((hasDerivAt_id' _).const_mul 2).mul_const s).div_const m
  rw [hder1.deriv, hder2.deriv]
  field_simp
  ring

/-- For the chirp rate bd = −cr, the phase rate given by hb·dθ/dt = −V0 − hb²/(4ms²) satisfies the phase equation hb·dθ/dt = hb·Ab·bd − En. -/
theorem phase_rate_satisfies_phase_equation (b V0 s m w hb Ab En cr bd thd : ℝ) (hs : 0 < s) (hm : 0 < m) (hw : 0 < w) (hhb : 0 < hb)
    (eAb : Ab = (-s ^ 2) / hb)
    (eEn : En = V0 + hb ^ 2 / (8 * m * s ^ 2) + 2 * b ^ 2 * s ^ 2 / m + m * w ^ 2 * s ^ 2 / 2)
    (ecr : cr = m * w ^ 2 / 2 - hb ^ 2 / (8 * m * s ^ 4) + 2 * b ^ 2 / m) (ebd : bd = -cr)
    (ethd : thd = ((-V0) - hb ^ 2 / (4 * m * s ^ 2)) / hb) :
    hb * thd = hb * Ab * bd - En := by
  subst ethd ebd ecr eEn eAb
  field_simp
  ring

end GaussianWavePacketInAHarmonic
